import Mathlib

/-!
# Subthreshold current, swing and threshold floor of a MOSFET

A long n-channel MOSFET with grounded source and uniform doping carries a pure diffusion current below threshold. The depletion capacitance is held at its threshold value, and electron charge is a magnitude per gate area.

es and eo are the permittivities of semiconductor and oxide, tox is the oxide thickness, Wd the depletion width at threshold, and nS = 1 + es·tox/(eo·Wd). v is the thermal voltage k_BT/q, muS the mobility, w and l the channel width and length, x the distance from the source, VD the drain voltage, g the gate voltage and VTs the threshold voltage.

Isym and Icold are the off currents (g = 0, drain exponential neglected) before and after scaling by k. For the threshold floor, tt is the temperature, aa = nS·k_B/q, cc·tt² the current prefactor at threshold, and bb the allowed leakage current per device.
-/

open Real

namespace SubthresholdCurrentSwingAndThresholdFloor

/-- At threshold, an electron charge that falls linearly from es·v/Wd at the source to exp(−VD/v) times that value at the drain gives the diffusion current muS·(eo/tox)·(w/l)·(nS − 1)·v²·(1 − exp(−VD/v)). -/
theorem diffusion_current_at_threshold (es eo tox Wd v x muS w l VD nS : ℝ) (hes : 0 < es) (heo : 0 < eo) (htox : 0 < tox)
    (hWd : 0 < Wd) (hv : 0 < v) (hx : 0 < x) (hmuS : 0 < muS) (hw : 0 < w) (hl : 0 < l)
    (hVD : 0 < VD) (enS : nS = 1 + es * tox / (eo * Wd)) :
    (-muS) * v * w * deriv (fun x ↦ es * v / Wd * (1 - (1 - exp ((-VD) / v)) * x / l)) x = muS * (eo / tox) * (w / l) * (nS - 1) * v ^ 2 * (1 - exp ((-VD) / v)) := by
  subst enS
  have hder : HasDerivAt (fun x ↦ es * v / Wd * (1 - (1 - exp ((-VD) / v)) * x / l)) _ x :=
    ((((hasDerivAt_id' _).const_mul (1 - exp ((-VD) / v))).div_const l).const_sub 1).const_mul (es * v / Wd)
  rw [hder.deriv]
  field_simp
  ring

/-- For a current proportional to exp((g − VTs)/(nS·v)), the inverse slope of its decimal logarithm against gate voltage is the swing nS·v·ln 10. -/
theorem subthreshold_swing_from_log_current_slope (es eo tox Wd v VTs g nS : ℝ) (hes : 0 < es) (heo : 0 < eo) (htox : 0 < tox)
    (hWd : 0 < Wd) (hv : 0 < v) (hVTs : 0 < VTs) (hg : 0 < g)
    (hne : deriv (fun g ↦ (g - VTs) / ((1 + es * tox / (eo * Wd)) * v) / log 10) g ≠ 0)
    (hne1 : log 10 ≠ 0) (enS : nS = 1 + es * tox / (eo * Wd)) :
    1 / deriv (fun g ↦ (g - VTs) / ((1 + es * tox / (eo * Wd)) * v) / log 10) g = nS * v * log 10 := by
  subst enS
  have hder : HasDerivAt (fun g ↦ (g - VTs) / ((1 + es * tox / (eo * Wd)) * v) / log 10) _ g :=
    (((hasDerivAt_id' _).sub_const VTs).div_const ((1 + es * tox / (eo * Wd)) * v)).div_const (log 10)
  rw [hder.deriv]
  field_simp

/-- If the thermal voltage is divided by k along with the threshold voltage and the lengths w, l, tox and Wd, at fixed mobility and permittivities, the off current changes by the factor 1/k. -/
theorem off_current_ratio_with_scaled_thermal_voltage (es eo tox Wd v muS w l k VTs Icold nS Isym : ℝ) (hes : 0 < es) (heo : 0 < eo)
    (htox : 0 < tox) (hWd : 0 < Wd) (hv : 0 < v) (hmuS : 0 < muS) (hw : 0 < w) (hl : 0 < l)
    (hk : 0 < k) (hVTs : 0 < VTs) (hne : Isym ≠ 0)
    (eIcold : Icold = muS * (eo / (tox / k)) * (w / k / (l / k)) * (1 + es * (tox / k) / (eo * (Wd / k)) - 1) * (v / k) ^ 2 * exp ((-(VTs / k)) / ((1 + es * (tox / k) / (eo * (Wd / k))) * (v / k))))
    (enS : nS = 1 + es * tox / (eo * Wd))
    (eIsym : Isym = muS * (eo / tox) * (w / l) * (nS - 1) * v ^ 2 * exp ((-VTs) / (nS * v))) :
    Icold / Isym = 1 / k := by
  subst eIsym enS eIcold
  field_simp

/-- The temperature derivative of the threshold floor aa·tt·ln(cc·tt²/bb) equals the floor divided by the temperature, plus 2·aa, with aa, cc and bb held fixed. -/
theorem threshold_floor_temperature_derivative (tt cc aa bb : ℝ) (htt : 0 < tt) (hcc : 0 < cc) (haa : 0 < aa) (hbb : 0 < bb) :
    deriv (fun tt ↦ aa * tt * log (cc * tt ^ 2 / bb)) tt = aa * tt * log (cc * tt ^ 2 / bb) / tt + 2 * aa := by
  have hder : HasDerivAt (fun tt ↦ aa * tt * log (cc * tt ^ 2 / bb)) _ tt :=
    ((hasDerivAt_id' _).const_mul aa).fun_mul (((((hasDerivAt_id' _).fun_pow 2).const_mul cc).div_const bb).log (by positivity))
  rw [hder.deriv]
  field_simp
  ring

end SubthresholdCurrentSwingAndThresholdFloor
